import Mathlib

/-!
# Undamped saddle loop of an electrostatic plate near static pull-in

A rigid plate on a linear spring is drawn towards a fixed electrode by a constant voltage just below static pull-in. Damping and voltage modulation are left out. To leading order near pull-in, the plate of mass m moves in the cubic potential U(y) = m w² (y²/2 − y³/(3 dd)). Here y is the plate's displacement from the stable equilibrium (the well), positive towards the electrode, dd > 0 is the distance from the well to the unstable equilibrium (the saddle), and w > 0 is the angular frequency of small oscillations about the well. The motion considered has the energy U(dd): it leaves the saddle, turns round at y = −dd/2 and returns to the saddle. The time t is counted from the turning point.
-/

open Real

namespace UndampedSaddleLoopOfAnElectrostatic

/-- At the saddle's energy, the squared velocity divided by w² is dd²/3 − y² + 2y³/(3 dd). This expression factorises into 2/(3 dd) · (y − dd)² · (y + dd/2). -/
theorem saddle_energy_velocity_sq_factorization (dd y : ℝ) (hdd : 0 < dd) :
    dd ^ 2 / 3 - y ^ 2 + 2 * y ^ 3 / (3 * dd) = 2 / (3 * dd) * (y - dd) ^ 2 * (y + dd / 2) := by
  field_simp
  ring

/-- The time derivative of the loop displacement dd − (3 dd/2) / cosh²(w t/2) is the velocity (3 dd w/2) · tanh(w t/2) / cosh²(w t/2). -/
theorem deriv_saddle_loop_displacement (dd w t : ℝ) (hdd : 0 < dd) (hw : 0 < w) :
    deriv (fun t ↦ dd - 3 * dd / 2 / (cosh (w * t / 2)) ^ 2) t = 3 * dd * w / 2 * tanh (w * t / 2) / (cosh (w * t / 2)) ^ 2 := by
  have hder : HasDerivAt (fun t ↦ dd - 3 * dd / 2 / (cosh (w * t / 2)) ^ 2) _ t :=
    ((hasDerivAt_const _ (3 * dd / 2)).fun_div ((((hasDerivAt_id' _).const_mul w).div_const 2).cosh.fun_pow 2) (by positivity)).const_sub dd
  rw [hder.deriv]
  simp only [Real.sinh_eq, Real.cosh_eq, Real.tanh_eq_sinh_div_cosh]
  field_simp
  ring

end UndampedSaddleLoopOfAnElectrostatic
